import Mathlib

/-!
# Boundary values of the centre-line potential in a trench MOS barrier Schottky diode

A fully depleted n-type mesa of width W, donor density N and permittivity ε_s lies between trenches of depth D. Their sidewalls carry charge-free oxide (thickness t, permittivity ε_ox) backed by metal at anode potential. The depth y runs downward from the Schottky contact, where the potential is zero. With a parabolic lateral profile, Poisson's equation for the centre-line potential u₀ reads u₀″ − u₀/L² = −g. Here g = qN/ε_s, q is the elementary charge, and L is the decay length, L² = W²/8 + ε_s·t·W/(2ε_ox). The vertical field is du₀/dy, positive toward the contact; Eb is its prescribed value at the centre of the mesa bottom. The theorems concern the expression

u₀(y) = g·L²·(1 − cosh(y/L)) + L·E_c·sinh(y/L),

with the contact-centre field E_c = g·L·tanh(D/L) + Eb/cosh(D/L) written out. D, L, g and Eb are positive.
-/

open Real

namespace BoundaryValuesOfTheCentreLine

/-- The centre-line potential u₀ is zero at the Schottky contact, y = 0. -/
theorem centre_potential_vanishes_at_contact (D L g Eb : ℝ) (hD : 0 < D) (hL : 0 < L) (hg : 0 < g) (hEb : 0 < Eb) :
    g * L ^ 2 * (1 - cosh (0 / L)) + L * (g * L * tanh (D / L) + Eb / cosh (D / L)) * sinh (0 / L) = 0 := by
  norm_num

/-- With E_c = g·L·tanh(D/L) + Eb/cosh(D/L), the vertical field du₀/dy on the centre line equals Eb at the mesa bottom, y = D. -/
theorem centre_field_at_mesa_bottom_eq_prescribed_field (D L g Eb : ℝ) (hD : 0 < D) (hL : 0 < L) (hg : 0 < g) (hEb : 0 < Eb) :
    deriv (fun y ↦ g * L ^ 2 * (1 - cosh (y / L)) + L * (g * L * tanh (D / L) + Eb / cosh (D / L)) * sinh (y / L)) D = Eb := by
  have hder : HasDerivAt (fun y ↦ g * L ^ 2 * (1 - cosh (y / L)) + L * (g * L * tanh (D / L) + Eb / cosh (D / L)) * sinh (y / L)) _ D :=
    ((((hasDerivAt_id' _).div_const L).cosh.const_sub 1).const_mul (g * L ^ 2)).fun_add (((hasDerivAt_id' _).div_const L).sinh.const_mul (L * (g * L * tanh (D / L) + Eb / cosh (D / L))))
  rw [hder.deriv]
  simp only [Real.sinh_eq, Real.cosh_eq, Real.tanh_eq_sinh_div_cosh]
  field_simp
  ring

end BoundaryValuesOfTheCentreLine
